import Mathlib

/-!
# Pauli blocking and gate-voltage swing of a graphene absorber

A gate shifts the Fermi level μ of graphene, measured from the Dirac point, and blocks interband absorption of weak light. Electrons are independent, with Fermi occupation f at temperature T. The absorption relative to its unblocked value is f(−E₀) − f(E₀), where E₀ = ħω/2. Here x = μ/(k_BT) and y = E₀/(k_BT).

For an ideal gate, a trap-free oxide and E₀ ≫ k_BT, moving μ across a window Δμ symmetric about E₀ takes the voltage swing ΔV = (Δμ/e)(1 + r), with r = e²ω/(πħv²C). The oxide's share of this swing is r/(1 + r). At fixed Δμ, ΔV and 1 + r have the same logarithmic derivatives.

The symbol vs is the Fermi velocity v, ws the light's angular frequency ω, hs the reduced Planck constant ħ, es the elementary charge e, and Cs the gate capacitance per area C, all positive.
-/

open Real

namespace PauliBlockingAndGateVoltageSwing

/-- The occupation difference f(−E₀) − f(E₀) is unchanged when the Fermi level μ is replaced by −μ. -/
theorem occupation_difference_even_in_fermi_level (x y : ℝ) :
    1 / (1 + exp ((-y) - x)) - 1 / (1 + exp (y - x)) = 1 / (1 + exp (x - y)) - 1 / (1 + exp (x + y)) := by
  simp only [Real.exp_add, Real.exp_sub, Real.exp_neg]
  field_simp
  ring

/-- The logarithmic derivative of the swing factor 1 + r with respect to the light's angular frequency, ω ∂ln(1 + r)/∂ω, equals e²ω/(πħv²C + e²ω), which is the oxide's share r/(1 + r). -/
theorem swing_factor_log_derivative_in_frequency (vs ws hs es Cs : ℝ) (hvs : 0 < vs) (hws : 0 < ws) (hhs : 0 < hs) (hes : 0 < es)
    (hCs : 0 < Cs) :
    ws * deriv (fun ws ↦ log (1 + es ^ 2 * ws / (π * hs * vs ^ 2 * Cs))) ws = es ^ 2 * ws / (π * hs * vs ^ 2 * Cs + es ^ 2 * ws) := by
  have hder : HasDerivAt (fun ws ↦ log (1 + es ^ 2 * ws / (π * hs * vs ^ 2 * Cs))) _ ws :=
    ((((hasDerivAt_id' _).const_mul (es ^ 2)).div_const (π * hs * vs ^ 2 * Cs)).const_add 1).log (by positivity)
  rw [hder.deriv]
  field_simp

/-- The logarithmic derivative of the swing factor 1 + r with respect to the gate capacitance per area, C ∂ln(1 + r)/∂C, equals −r/(1 + r), minus the oxide's share. -/
theorem swing_factor_log_derivative_in_gate_capacitance (vs ws hs es Cs : ℝ) (hvs : 0 < vs) (hws : 0 < ws) (hhs : 0 < hs) (hes : 0 < es)
    (hCs : 0 < Cs) :
    Cs * deriv (fun Cs ↦ log (1 + es ^ 2 * ws / (π * hs * vs ^ 2 * Cs))) Cs = (-es ^ 2) * ws / (π * hs * vs ^ 2 * Cs + es ^ 2 * ws) := by
  have hder : HasDerivAt (fun Cs ↦ log (1 + es ^ 2 * ws / (π * hs * vs ^ 2 * Cs))) _ Cs :=
    (((hasDerivAt_const _ (es ^ 2 * ws)).fun_div ((hasDerivAt_id' _).const_mul (π * hs * vs ^ 2)) (by positivity)).const_add 1).log (by positivity)
  rw [hder.deriv]
  field_simp
  ring

/-- The logarithmic derivative of the swing factor 1 + r with respect to the Fermi velocity, v ∂ln(1 + r)/∂v, equals −2r/(1 + r), minus twice the oxide's share. -/
theorem swing_factor_log_derivative_in_fermi_velocity (vs ws hs es Cs : ℝ) (hvs : 0 < vs) (hws : 0 < ws) (hhs : 0 < hs) (hes : 0 < es)
    (hCs : 0 < Cs) :
    vs * deriv (fun vs ↦ log (1 + es ^ 2 * ws / (π * hs * vs ^ 2 * Cs))) vs = (-2) * es ^ 2 * ws / (π * hs * vs ^ 2 * Cs + es ^ 2 * ws) := by
  have hder : HasDerivAt (fun vs ↦ log (1 + es ^ 2 * ws / (π * hs * vs ^ 2 * Cs))) _ vs :=
    (((hasDerivAt_const _ (es ^ 2 * ws)).fun_div ((((hasDerivAt_id' _).fun_pow 2).const_mul (π * hs)).mul_const Cs) (by positivity)).const_add 1).log (by positivity)
  rw [hder.deriv]
  field_simp
  ring

end PauliBlockingAndGateVoltageSwing
